import Mathlib

/-!
# Decay length of atomic hydrogen in a narrow gap: sensitivity relations

Hydrogen atoms, a trace species, diffuse steadily through molecular hydrogen into a flat gap and are lost only at its two walls. For small loss probabilities with sum G and weak variation across the gap, their density at depth x is n = n₀·exp(−x/L), with the mouth density n₀ fixed. Gas and walls share the temperature T. With hard-sphere collisions, at fixed pressure and gap height, the decay length obeys L ∝ √(T/G). Both walls are assumed to have the same activation energy E, so G ∝ exp(−E/(kT)), where k is Boltzmann's constant, and L ∝ √(T·exp(E/(kT))).

In the theorems, xx is the depth x, LL is the decay length L, tt is the temperature T, and ee is E/k, the activation energy expressed as a temperature. All four are positive.
-/

open Real

namespace DecayLengthOfAtomicHydrogenIn

/-- At fixed depth x, L times the derivative of ln(n/n₀) = −x/L with respect to L equals x/L; that is, d ln n / d ln L = x/L. -/
theorem log_density_sensitivity_to_decay_length (xx LL : ℝ) (hxx : 0 < xx) (hLL : 0 < LL) :
    LL * deriv (fun LL ↦ (-xx) / LL) LL = xx / LL := by
  have hder : HasDerivAt (fun LL ↦ (-xx) / LL) _ LL :=
    (hasDerivAt_const _ (-xx)).fun_div (hasDerivAt_id' _) (by positivity)
  rw [hder.deriv]
  field_simp
  ring

/-- T times the derivative of ln √(T·exp(E/(kT))) with respect to T equals (1 − E/(kT))/2. This is d ln L / d ln T for heating at fixed pressure with thermally activated wall loss. -/
theorem log_decay_length_sensitivity_to_temperature (tt ee : ℝ) (htt : 0 < tt) (hee : 0 < ee) :
    tt * deriv (fun tt ↦ log (√(tt * exp (ee / tt)))) tt = (1 - ee / tt) / 2 := by
  have hder : HasDerivAt (fun tt ↦ log (√(tt * exp (ee / tt)))) _ tt :=
    (((hasDerivAt_id' _).fun_mul ((hasDerivAt_const _ ee).fun_div (hasDerivAt_id' _) (by positivity)).exp).sqrt (by positivity)).log (by positivity)
  rw [hder.deriv]
  field_simp
  rw [Real.sq_sqrt (by positivity)]
  ring

end DecayLengthOfAtomicHydrogenIn
